import Mathlib

/-!
# Zigzag honeycomb ribbon: derivatives for the Dirac limit and the lowest mode

A honeycomb ribbon of N zigzag chains has equal nearest-neighbour hopping and zero site energies. For wave number k along the ribbon and period a, its standing waves obey sin(N·th) − g·sin((N+1)·th) = 0 with g = 2cos(ka/2), where th is π minus the transverse phase per chain. The lowest conduction mode has energy sin(th)/sin(n·th) in units of the hopping strength, with n = N+1. Where its root is imaginary, th = i·y and the energy is sinh(y)/sinh(n·y).

For the Dirac limit, dd = √3a/2 is the distance between neighbouring chains, w = N·dd the ribbon width, kn = th/dd the transverse wave number, and q = k − 2π/(3a) the wave number along the ribbon measured from the valley point K.
-/

open Real

namespace ZigzagHoneycombRibbonDerivativesForThe

/-- With q, kn and w held fixed, the left side of the standing-wave condition has the derivative q·sin(kn·w) − kn·cos(kn·w) with respect to the chain spacing dd at dd = 0. -/
theorem quantization_condition_deriv_at_zero_spacing (q kn w : ℝ) (hq : 0 < q) (hkn : 0 < kn) (hw : 0 < w) :
    deriv (fun dd ↦ sin (kn * w) - 2 * cos (π / 3 + q * dd / √3) * sin (kn * (w + dd))) 0 = q * sin (kn * w) - kn * cos (kn * w) := by
  have hder : HasDerivAt (fun dd ↦ sin (kn * w) - 2 * cos (π / 3 + q * dd / √3) * sin (kn * (w + dd))) _ 0 :=
    ((((((hasDerivAt_id' _).const_mul q).div_const (√3)).const_add (π / 3)).cos.const_mul 2).fun_mul (((hasDerivAt_id' _).const_add w).const_mul kn).sin).const_sub (sin (kn * w))
  rw [hder.deriv]
  simp
  ring

/-- The numerator of the quotient-rule derivative of the energy sin(th)/sin(n·th) is cos(th)·sin(n·th) − n·sin(th)·cos(n·th). Its own derivative with respect to th is (n² − 1)·sin(th)·sin(n·th). -/
theorem deriv_of_energy_slope_numerator_real_root (th n : ℝ) (hth : 0 < th) (hn : 0 < n) :
    deriv (fun th ↦ cos th * sin (n * th) - n * sin th * cos (n * th)) th = (n ^ 2 - 1) * sin th * sin (n * th) := by
  have hder : HasDerivAt (fun th ↦ cos th * sin (n * th) - n * sin th * cos (n * th)) _ th :=
    ((hasDerivAt_id' _).cos.fun_mul ((hasDerivAt_id' _).const_mul n).sin).fun_sub (((hasDerivAt_id' _).sin.const_mul n).fun_mul ((hasDerivAt_id' _).const_mul n).cos)
  rw [hder.deriv]
  ring

/-- The numerator of the quotient-rule derivative of the energy sinh(y)/sinh(n·y) is cosh(y)·sinh(n·y) − n·sinh(y)·cosh(n·y). Its own derivative with respect to y is (1 − n²)·sinh(y)·sinh(n·y). -/
theorem deriv_of_energy_slope_numerator_imaginary_root (y n : ℝ) (hy : 0 < y) (hn : 0 < n) :
    deriv (fun y ↦ cosh y * sinh (n * y) - n * sinh y * cosh (n * y)) y = (1 - n ^ 2) * sinh y * sinh (n * y) := by
  have hder : HasDerivAt (fun y ↦ cosh y * sinh (n * y) - n * sinh y * cosh (n * y)) _ y :=
    ((hasDerivAt_id' _).cosh.fun_mul ((hasDerivAt_id' _).const_mul n).sinh).fun_sub (((hasDerivAt_id' _).sinh.const_mul n).fun_mul ((hasDerivAt_id' _).const_mul n).cosh)
  rw [hder.deriv]
  ring

end ZigzagHoneycombRibbonDerivativesForThe
